import Mathlib

/-!
# Fermi-level dependence of metal solubility in doped silicon

A silicon crystal at equilibrium at temperature T has two differently doped regions, 1 and 2, with the same band gap. They contain a dilute interstitial metal, either neutral or singly ionized: positive for a donor, negative for an acceptor. Site density and the free energies of the atoms at zero electrostatic potential are the same in both regions, so the neutral concentration is common. Carriers follow Boltzmann statistics.

a1 and a2 are the Fermi levels in the two regions and aD is the metal's donor or acceptor level, all measured upward from the local valence band edge and divided by k_BT. w is the band gap divided by k_BT. gs is the degeneracy of the ionized state divided by that of the neutral state. h1 and h2 are the hole densities in the two regions, and hD is the hole density at which the Fermi level coincides with the donor level.
-/

open Real

namespace FermiLevelDependenceOfMetalSolubility

/-- For a donor metal, the derivative of the logarithm of the total-to-neutral concentration ratio with respect to the reduced Fermi level a1 is minus the ionized fraction. -/
theorem deriv_log_total_concentration_eq_neg_ionized_fraction (a1 aD gs : ℝ) (ha1 : 0 < a1) (haD : 0 < aD) (hgs : 0 < gs) :
    deriv (fun a1 ↦ log (1 + gs * exp (aD - a1))) a1 = (-gs) * exp (aD - a1) / (1 + gs * exp (aD - a1)) := by
  have hder : HasDerivAt (fun a1 ↦ log (1 + gs * exp (aD - a1))) _ a1 :=
    ((((hasDerivAt_id' _).const_sub aD).exp.const_mul gs).const_add 1).log (by positivity)
  rw [hder.deriv]
  ring

/-- The total concentration of a donor metal in region 2 divided by that in region 1 can be written with hole densities in place of Fermi levels. The hole densities appear here in units of the effective density of states of the valence band. -/
theorem donor_concentration_ratio_eq_hole_density_form (a1 a2 aD gs : ℝ) (ha1 : 0 < a1) (ha2 : 0 < a2) (haD : 0 < aD) (hgs : 0 < gs) :
    (1 + gs * exp (aD - a2)) / (1 + gs * exp (aD - a1)) = (exp (-aD) + gs * exp (-a2)) / (exp (-aD) + gs * exp (-a1)) := by
  simp only [Real.exp_add, Real.exp_sub, Real.exp_neg]
  field_simp

/-- The hole density ratio h2/h1 minus the total concentration ratio of a donor metal between the same regions equals hD (h2 − h1) / (h1 (hD + gs h1)). -/
theorem hole_density_ratio_sub_donor_concentration_ratio (gs h1 h2 hD : ℝ) (hgs : 0 < gs) (hh1 : 0 < h1) (hh2 : 0 < h2) (hhD : 0 < hD) :
    h2 / h1 - (hD + gs * h2) / (hD + gs * h1) = hD * (h2 - h1) / (h1 * (hD + gs * h1)) := by
  field_simp
  ring

/-- The total concentration of an acceptor metal in region 2 divided by that in region 1 can be written with electron densities in place of Fermi levels. The electron densities appear here in units of the effective density of states of the conduction band. -/
theorem acceptor_concentration_ratio_eq_electron_density_form (a1 a2 aD gs w : ℝ) (ha1 : 0 < a1) (ha2 : 0 < a2) (haD : 0 < aD) (hgs : 0 < gs)
    (hw : 0 < w) :
    (1 + gs * exp (a2 - aD)) / (1 + gs * exp (a1 - aD)) = (exp (aD - w) + gs * exp (a2 - w)) / (exp (aD - w) + gs * exp (a1 - w)) := by
  simp only [Real.exp_add, Real.exp_sub, Real.exp_neg]
  field_simp

end FermiLevelDependenceOfMetalSolubility
